import Mathlib

/-!
# Hard-cube model of a gas molecule striking a surface

A molecule hits a flat, smooth surface made of cubes that move along the surface normal. The impact is elastic and instantaneous, and only the normal motion is considered. Velocities are positive outward, away from the solid. The molecule arrives with velocity −u, so u is its normal speed, and the cube has velocity V. After the impact their velocities are u1 and V1. The mass of the molecule divided by that of the cube is q. The coefficients in u1 = asym·u + bsym·V are asym = (1 − q)/(1 + q) and bsym = 2/(1 + q). For a cube that oscillates harmonically, s is the amplitude of its velocity and t is the time of impact multiplied by the angular frequency, so that V = s·cos t.
-/

open Real

namespace HardCubeModelOfAGas

/-- The velocities u1 and V1 after the impact give the same total kinetic energy of the normal motion as before it. Energy is divided here by half the mass of the cube. -/
theorem collision_velocities_conserve_kinetic_energy (u q V asym bsym u1 V1 : ℝ) (hu : 0 < u) (hq : 0 < q) (easym : asym = (1 - q) / (1 + q))
    (ebsym : bsym = 2 / (1 + q)) (eu1 : u1 = asym * u + bsym * V) (eV1 : V1 = u1 - u - V) :
    q * u ^ 2 + V ^ 2 = q * u1 ^ 2 + V1 ^ 2 := by
  subst eV1 eu1 ebsym easym
  field_simp
  ring

/-- The time at which the molecule would cross the mean position of the oscillating face, multiplied by the angular frequency, is t + s·sin t/u. Its derivative with respect to t is 1 + s·cos t/u. -/
theorem deriv_undisturbed_crossing_time (u s t : ℝ) (hu : 0 < u) (hs : 0 < s) :
    deriv (fun t ↦ t + s * sin t / u) t = 1 + s * cos t / u := by
  have hder : HasDerivAt (fun t ↦ t + s * sin t / u) _ t :=
    (hasDerivAt_id' _).fun_add (((hasDerivAt_id' _).sin.const_mul s).div_const u)
  rw [hder.deriv]
  ring

/-- The kinetic energy that the molecule gains in the impact, divided by its mass, is 2(u + V)(V − q·u)/(1 + q)². -/
theorem energy_gain_per_mass_eq (u q V asym bsym u1 : ℝ) (hu : 0 < u) (hq : 0 < q) (easym : asym = (1 - q) / (1 + q))
    (ebsym : bsym = 2 / (1 + q)) (eu1 : u1 = asym * u + bsym * V) :
    (u1 ^ 2 - u ^ 2) / 2 = 2 * (u + V) * (V - q * u) / (1 + q) ^ 2 := by
  subst eu1 ebsym easym
  field_simp
  ring

/-- The factor (u + V)²(V − q·u), which appears in the energy gain weighted by 1 + V/u, is expanded in powers of the cube velocity V. -/
theorem weighted_energy_gain_factor_expansion (u q V : ℝ) (hu : 0 < u) (hq : 0 < q) :
    (u + V) ^ 2 * (V - q * u) = (-q) * u ^ 3 + (1 - 2 * q) * u ^ 2 * V + (2 - q) * u * V ^ 2 + V ^ 3 := by
  ring

/-- One minus 4q/(1 + q)², the fraction of its normal kinetic energy that the molecule loses to a cube at rest, equals asym². -/
theorem one_sub_energy_loss_fraction_eq_asym_sq (q asym : ℝ) (hq : 0 < q) (easym : asym = (1 - q) / (1 + q)) :
    1 - 4 * q / (1 + q) ^ 2 = asym ^ 2 := by
  subst easym
  field_simp
  ring

end HardCubeModelOfAGas
